import Mathlib

/-!
# Solute capture at the liners of a thin film

A film of thickness h holds a dilute solute, initially uniform at concentration c₀. The solute diffuses with constant diffusivity D and is captured irreversibly by a liner with constant capture velocity k. The liner covers the bottom face; the top face is either blocked or covered by a second liner with the same k.

The variable x is the distance from the top face divided by h, so the bottom liner is at x = 1. The parameters are a = D/h² and r = k/h, and sl is the positive variable of the Laplace transform in time. The function of x being differentiated is the Laplace transform of the concentration divided by c₀.
-/

open Real

namespace SoluteCaptureAtTheLinersOf

/-- For the transformed concentration profile of a film with a blocked top, the scaled diffusive flux into the bottom liner, −a times the x-derivative at x = 1, equals the capture rate, r times the profile's value there. -/
theorem capture_condition_at_liner_with_blocked_top (a r sl : ℝ) (ha : 0 < a) (hr : 0 < r) (hsl : 0 < sl) :
    (-a) * deriv (fun x ↦ 1 / sl - r * cosh (√(sl / a) * x) / (sl * (a * √(sl / a) * sinh (√(sl / a)) + r * cosh (√(sl / a))))) 1 = r * (1 / sl - r * cosh (√(sl / a) * 1) / (sl * (a * √(sl / a) * sinh (√(sl / a)) + r * cosh (√(sl / a))))) := by
  have hder : HasDerivAt (fun x ↦ 1 / sl - r * cosh (√(sl / a) * x) / (sl * (a * √(sl / a) * sinh (√(sl / a)) + r * cosh (√(sl / a))))) _ 1 :=
    ((((hasDerivAt_id' _).const_mul (√(sl / a))).cosh.const_mul r).div_const (sl * (a * √(sl / a) * sinh (√(sl / a)) + r * cosh (√(sl / a))))).const_sub (1 / sl)
  rw [hder.deriv]
  field_simp
  ring

/-- For the transformed concentration profile of a film with identical liners on both faces, the scaled diffusive flux into the bottom liner, −a times the x-derivative at x = 1, equals r times the profile's value there. -/
theorem capture_condition_at_bottom_liner_with_two_liners (a r sl : ℝ) (ha : 0 < a) (hr : 0 < r) (hsl : 0 < sl) :
    (-a) * deriv (fun x ↦ 1 / sl - r * cosh (√(sl / a) * (x - 1 / 2)) / (sl * (a * √(sl / a) * sinh (√(sl / a) / 2) + r * cosh (√(sl / a) / 2)))) 1 = r * (1 / sl - r * cosh (√(sl / a) * (1 - 1 / 2)) / (sl * (a * √(sl / a) * sinh (√(sl / a) / 2) + r * cosh (√(sl / a) / 2)))) := by
  have hder : HasDerivAt (fun x ↦ 1 / sl - r * cosh (√(sl / a) * (x - 1 / 2)) / (sl * (a * √(sl / a) * sinh (√(sl / a) / 2) + r * cosh (√(sl / a) / 2)))) _ 1 :=
    (((((hasDerivAt_id' _).sub_const (1 / 2)).const_mul (√(sl / a))).cosh.const_mul r).div_const (sl * (a * √(sl / a) * sinh (√(sl / a) / 2) + r * cosh (√(sl / a) / 2)))).const_sub (1 / sl)
  rw [hder.deriv]
  field_simp
  ring

end SoluteCaptureAtTheLinersOf
